import Mathlib

/-!
# Write probability of a magnetic tunnel junction whose reference layer can follow the free layer

A current pulse is applied to a magnetic tunnel junction in its antiparallel state. The free layer flips first, at constant rate a, giving the wanted parallel state. The reference layer can then flip too, at constant rate b, and the write fails. Both steps are memoryless, 0 < b < a, and no other flips occur during or after the pulse.

After a pulse of width t, neither layer has flipped with probability exp(−a·t). The probability of the wanted state, with only the free layer flipped, is p1g = a/(a − b)·(exp(−b·t) − exp(−a·t)).

The symbol q is the rate ratio b/a. At the best pulse width the success probability is q^(q/(1 − q)), whose natural logarithm is q·log q/(1 − q). These expressions are taken as given; the theorems evaluate or differentiate them.
-/

open Real

namespace WriteProbabilityOfAMagneticTunnel

/-- The probability that only the free layer has flipped is zero for a pulse of zero width. -/
theorem wanted_state_probability_zero_at_zero_width (a b : ℝ) (ha : 0 < a) (hb : 0 < b) (hne : a - b ≠ 0) :
    a / (a - b) * (exp ((-b) * 0) - exp ((-a) * 0)) = 0 := by
  ring

/-- The derivative of the wanted-state probability with respect to the pulse width t equals the inflow a·exp(−a·t) from free-layer flips minus the outflow b·p1g from reference-layer flips. -/
theorem wanted_state_probability_satisfies_rate_equation (a b t p1g : ℝ) (ha : 0 < a) (hb : 0 < b) (ht : 0 < t) (hne : a - b ≠ 0)
    (ep1g : p1g = a / (a - b) * (exp ((-b) * t) - exp ((-a) * t))) :
    deriv (fun t ↦ a / (a - b) * (exp ((-b) * t) - exp ((-a) * t))) t = a * exp ((-a) * t) - b * p1g := by
  subst ep1g
  have hder : HasDerivAt (fun t ↦ a / (a - b) * (exp ((-b) * t) - exp ((-a) * t))) _ t :=
    (((hasDerivAt_id' _).const_mul (-b)).exp.fun_sub ((hasDerivAt_id' _).const_mul (-a)).exp).const_mul (a / (a - b))
  rw [hder.deriv]
  field_simp
  ring

/-- For q > 0 and q ≠ 1, the derivative with respect to the rate ratio q of q·log q/(1 − q), the logarithm of the best success probability, is (log q + 1 − q)/(1 − q)². -/
theorem deriv_log_best_success_probability_wrt_rate_ratio (q : ℝ) (hq : 0 < q) (hne : 1 - q ≠ 0) (hne1 : (1 - q) ^ 2 ≠ 0) :
    deriv (fun q ↦ q * log q / (1 - q)) q = (log q + 1 - q) / (1 - q) ^ 2 := by
  have hder : HasDerivAt (fun q ↦ q * log q / (1 - q)) _ q :=
    ((hasDerivAt_id' _).fun_mul ((hasDerivAt_id' _).log (by positivity))).fun_div ((hasDerivAt_id' _).const_sub 1) hne
  rw [hder.deriv]
  field_simp
  ring

end WriteProbabilityOfAMagneticTunnel
